import Mathlib

/-!
# Photon shot noise in an absorbing resist film: sensitivities of the relative standard deviation and of the inferred absorption coefficient

A Poisson-distributed number of photons enters a homogeneous resist film of thickness T. They are absorbed independently, with constant absorption coefficient a and without reflection or scattering. The absorbed count is then Poisson distributed, with mean and variance both equal to NN. Repeated exposures give a sample mean mm and a sample variance vv, each with expectation NN, and the relative standard deviation s = √vv/mm. Derivatives of ln s convert small errors of vv and mm into relative errors of s.

The values of s for two films of thicknesses T and 2T at the same dose determine a. Here u = aT is the optical depth of the thinner film. To first order, relative errors η₁ and η₂ of s for the thinner and thicker film give δa/a = −K(u)(η₁ − η₂), with the amplification factor K(u) = 2(1 + eᵘ)/u.
-/

open Real

namespace PhotonShotNoiseInAnAbsorbing

/-- With the sample mean fixed at NN > 0, the derivative of ln s with respect to the sample variance vv, taken at vv = NN, is 1/(2·NN). -/
theorem deriv_log_relative_std_wrt_sample_variance (NN : ℝ) (hNN : 0 < NN) :
    deriv (fun vv ↦ log (√vv / NN)) NN = 1 / (2 * NN) := by
  have hder : HasDerivAt (fun vv ↦ log (√vv / NN)) _ NN :=
    (((hasDerivAt_id' _).sqrt (by positivity)).div_const NN).log (by positivity)
  rw [hder.deriv]
  grind

/-- With the sample variance fixed at NN > 0, the derivative of ln s with respect to the sample mean mm, taken at mm = NN, is −1/NN. -/
theorem deriv_log_relative_std_wrt_sample_mean (NN : ℝ) (hNN : 0 < NN) :
    deriv (fun mm ↦ log (√NN / mm)) NN = (-1) / NN := by
  have hder : HasDerivAt (fun mm ↦ log (√NN / mm)) _ NN :=
    ((hasDerivAt_const _ (√NN)).fun_div (hasDerivAt_id' _) (by positivity)).log (by positivity)
  rw [hder.deriv]
  field_simp
  ring

/-- For optical depth u > 0, the derivative of the amplification factor K(u) = 2(1 + eᵘ)/u with respect to u is 2((u − 1)eᵘ − 1)/u². -/
theorem deriv_amplification_factor_wrt_optical_depth (u : ℝ) (hu : 0 < u) :
    deriv (fun u ↦ 2 * (1 + exp u) / u) u = 2 * ((u - 1) * exp u - 1) / u ^ 2 := by
  have hder : HasDerivAt (fun u ↦ 2 * (1 + exp u) / u) _ u :=
    (((hasDerivAt_id' _).exp.const_add 1).const_mul 2).fun_div (hasDerivAt_id' _) (by positivity)
  rw [hder.deriv]
  ring

end PhotonShotNoiseInAnAbsorbing
